import Mathlib

/-!
# Edge pressures in the slurry film between a tilted wafer and a soft pad

A flat, tilted, wide wafer rests on a thin slurry film over a soft pad that moves at speed U. The slurry is Newtonian with viscosity μ, and the flow is steady and without inertia. The pad surface is sealed and sinks locally in proportion to the pressure. L is the wafer length along the pad motion, Ks the pad stiffness per unit area (pressure per depth), and a the tilt, so that the gap over an undeformed pad would be h₀ − a·x at distance x from the leading edge. The length el stands for h₀³·Ks/(6·μ·U). For a gap drop a·L much smaller than h₀, the pressure above ambient is p(x) = Ks·a·(x − L·(exp(x/el) − 1)/(exp(L/el) − 1)). The theorems evaluate this formula at the two wafer edges.
-/

open Real

namespace EdgePressuresInTheSlurryFilm

/-- At the leading edge of the wafer, x = 0, the pressure formula gives zero pressure above ambient. -/
theorem film_pressure_zero_at_leading_edge (L el Ks a : ℝ) (hL : 0 < L) (hel : 0 < el) (hKs : 0 < Ks) (ha : 0 < a)
    (hne : exp (L / el) - 1 ≠ 0) :
    Ks * a * (0 - L * (exp (0 / el) - 1) / (exp (L / el) - 1)) = 0 := by
  norm_num

/-- At the trailing edge of the wafer, x = L, the pressure formula gives zero pressure above ambient. -/
theorem film_pressure_zero_at_trailing_edge (L el Ks a : ℝ) (hL : 0 < L) (hel : 0 < el) (hKs : 0 < Ks) (ha : 0 < a)
    (hne : exp (L / el) - 1 ≠ 0) :
    Ks * a * (L - L * (exp (L / el) - 1) / (exp (L / el) - 1)) = 0 := by
  field_simp
  ring

end EdgePressuresInTheSlurryFilm
